import Mathlib

/-!
# Sound in a fluid with a relaxing internal variable

A fluid with energy u(ρ, s, ξ) per unit mass has an internal variable ξ obeying Dξ/Dt = LA, with affinity A = −∂u/∂ξ. Small deviations from equilibrium at constant entropy s obey A = −a δξ − b δρ and δp = c∞² δρ + ρ²b δξ (p is pressure).

Here rho is the reference density ρ, aa = a = ∂²u/∂ξ², bb = b = ∂²u/∂ρ∂ξ, and LL is the kinetic coefficient L. K2 = c∞² is the squared frozen (fixed ξ) sound speed, u1 = c∞, and u0 = c₀ is the equilibrium sound speed, with c₀² = c∞² − ρ²b²/a. After a sustained density step δρ, xs is δξ/δρ at time t.

For sound of angular frequency ω, the loss angle φ obeys tan φ = y(c∞² − c₀²)/(c₀² + y²c∞²), where y = ωτ and τ = 1/(La).
-/

open Real

namespace SoundInAFluidWithA

/-- At fixed pressure, where δρ/δξ = −ρ²b/c∞², the coefficient −A/δξ = a + b δρ/δξ equals a(c∞² − ρ²b²/a)/c∞², that is, a c₀²/c∞². -/
theorem affinity_coefficient_at_fixed_pressure (rho aa K2 bb : ℝ) (hrho : 0 < rho) (haa : 0 < aa) (hK2 : 0 < K2) :
    aa + bb * ((-rho ^ 2) * bb / K2) = aa * (K2 - rho ^ 2 * bb ^ 2 / aa) / K2 := by
  field_simp
  ring

/-- At ωτ = c₀/c∞, the expression for the tangent of the loss angle takes the value (c∞² − c₀²)/(2c₀c∞). -/
theorem loss_tangent_at_omega_tau_eq_speed_ratio (u0 u1 : ℝ) (hu0 : 0 < u0) (hu1 : 0 < u1) :
    u0 / u1 * (u1 ^ 2 - u0 ^ 2) / (u0 ^ 2 + (u0 / u1) ^ 2 * u1 ^ 2) = (u1 ^ 2 - u0 ^ 2) / (2 * u0 * u1) := by
  field_simp
  ring

/-- For t > 0, the response to a density step, xs = −(b/a)(1 − exp(−Lat)), satisfies the linearised relaxation equation d(xs)/dt = −L(a·xs + b). -/
theorem density_step_response_solves_relaxation_equation (t aa LL bb xs : ℝ) (ht : 0 < t) (haa : 0 < aa) (hLL : 0 < LL)
    (exs : xs = (-(bb / aa)) * (1 - exp ((-LL) * aa * t))) :
    deriv (fun t ↦ (-(bb / aa)) * (1 - exp ((-LL) * aa * t))) t = (-LL) * (aa * xs + bb) := by
  subst exs
  have hder : HasDerivAt (fun t ↦ (-(bb / aa)) * (1 - exp ((-LL) * aa * t))) _ t :=
    (((hasDerivAt_id' _).const_mul ((-LL) * aa)).exp.const_sub 1).const_mul (-(bb / aa))
  rw [hder.deriv]
  field_simp
  ring

/-- With xs = −(b/a)(1 − exp(−Lat)), the pressure change per unit density step, c∞² + ρ²b·xs, equals the equilibrium value c∞² − ρ²b²/a plus the decaying term (ρ²b²/a) exp(−Lat). -/
theorem pressure_after_density_step_is_equilibrium_plus_exponential (t rho aa LL K2 bb xs : ℝ) (ht : 0 < t) (hrho : 0 < rho) (haa : 0 < aa) (hLL : 0 < LL)
    (hK2 : 0 < K2) (exs : xs = (-(bb / aa)) * (1 - exp ((-LL) * aa * t))) :
    K2 + rho ^ 2 * bb * xs = K2 - rho ^ 2 * bb ^ 2 / aa + rho ^ 2 * bb ^ 2 / aa * exp ((-LL) * aa * t) := by
  subst exs
  ring

end SoundInAFluidWithA
